import Mathlib

/-!
# Consequences of a wrong mass balance for InGaP composition drift in a chloride reactor

GaCl and InCl pass through a reactor in steady plug flow and deposit InGaP, which stays as deposited. Here u and v are the fractions of the inlet GaCl and InCl flows left in the gas, w = 1−u, and q is the Ga/In feed ratio. The solid growing at any point has the Ga/In ratio r = b·q·u/v, with a constant b > 1; at the inlet r₀ = b·q.

The correct balance equates r with q/(dv/du), the ratio in which the metals leave the gas locally. The theorems concern a wrong balance, which equates r with q(1−u)/(1−v), the average ratio of the whole upstream deposit. Its results carry the index W: v_W = b·u/(1+(b−1)u) and r_W = q(1+(b−1)u). The function log is the natural logarithm.
-/

open Real

namespace ConsequencesOfAWrongMassBalance

/-- The remaining InCl fraction v = v_W satisfies the wrong balance (1−u)/(1−v) = b·u/v, provided the denominators are nonzero. -/
theorem wrong_indium_fraction_solves_wrong_balance (u b : ℝ) (hu : 0 < u) (hb : 0 < b) (hne : 1 - b * u / (1 + (b - 1) * u) ≠ 0)
    (hne1 : 1 + (b - 1) * u ≠ 0) (hne2 : b * u / (1 + (b - 1) * u) ≠ 0) :
    (1 - u) / (1 - b * u / (1 + (b - 1) * u)) = b * u / (b * u / (1 + (b - 1) * u)) := by
  grind

/-- Inserting v_W into the local Ga/In ratio b·q·u/v gives r_W = q(1+(b−1)u). -/
theorem wrong_solid_ratio_from_wrong_indium_fraction (u b q : ℝ) (hu : 0 < u) (hb : 0 < b) (hq : 0 < q) (hne : b * u / (1 + (b - 1) * u) ≠ 0)
    (hne1 : 1 + (b - 1) * u ≠ 0) :
    b * q * u / (b * u / (1 + (b - 1) * u)) = q * (1 + (b - 1) * u) := by
  field_simp

/-- The wrong solid ratio is linear in the consumed GaCl fraction 1−u: r_W = r₀(1−k(1−u)), with r₀ = b·q and k = 1−1/b. -/
theorem wrong_solid_ratio_linear_in_gallium_consumed (u b q : ℝ) (hu : 0 < u) (hb : 0 < b) (hq : 0 < q) :
    q * (1 + (b - 1) * u) = b * q * (1 - (1 - 1 / b) * (1 - u)) := by
  field_simp
  ring

/-- The derivative of the wrong remaining InCl fraction v_W with respect to u is b/(1+(b−1)u)². -/
theorem deriv_wrong_indium_fraction (u b : ℝ) (hu : 0 < u) (hb : 0 < b) (hne : 1 + (b - 1) * u ≠ 0)
    (hne1 : (1 + (b - 1) * u) ^ 2 ≠ 0) :
    deriv (fun u ↦ b * u / (1 + (b - 1) * u)) u = b / (1 + (b - 1) * u) ^ 2 := by
  have hder : HasDerivAt (fun u ↦ b * u / (1 + (b - 1) * u)) _ u :=
    ((hasDerivAt_id' _).const_mul b).fun_div (((hasDerivAt_id' _).const_mul (b - 1)).const_add 1) hne
  rw [hder.deriv]
  ring

/-- In the wrong solution, the ratio q/(dv_W/du) in which gallium and indium leave the gas equals r_W²/r₀. -/
theorem wrong_gas_loss_ratio_eq_solid_ratio_sq_div_inlet_ratio (u b q : ℝ) (hu : 0 < u) (hb : 0 < b) (hq : 0 < q)
    (hne : deriv (fun u ↦ b * u / (1 + (b - 1) * u)) u ≠ 0) (hne1 : 1 + (b - 1) * u ≠ 0) :
    q / deriv (fun u ↦ b * u / (1 + (b - 1) * u)) u = (q * (1 + (b - 1) * u)) ^ 2 / (b * q) := by
  have hder : HasDerivAt (fun u ↦ b * u / (1 + (b - 1) * u)) _ u :=
    ((hasDerivAt_id' _).const_mul b).fun_div (((hasDerivAt_id' _).const_mul (b - 1)).const_add 1) hne1
  rw [hder.deriv]
  field_simp
  ring

/-- The expression log(b/(1+(b−1)u))/(b−1), which is the fraction of the indium feed in an upstream deposit of local ratio r_W, has the derivative −1/(1+(b−1)u) with respect to u. This is −q/r_W. -/
theorem deriv_indium_deposited_at_wrong_solid_ratio (u b : ℝ) (hu : 0 < u) (hb : 0 < b) (hne : b - 1 ≠ 0) (hne1 : 1 + (b - 1) * u ≠ 0) :
    deriv (fun u ↦ log (b / (1 + (b - 1) * u)) / (b - 1)) u = (-1) / (1 + (b - 1) * u) := by
  have hder : HasDerivAt (fun u ↦ log (b / (1 + (b - 1) * u)) / (b - 1)) _ u :=
    (((hasDerivAt_const _ b).fun_div (((hasDerivAt_id' _).const_mul (b - 1)).const_add 1) hne1).log (by positivity)).div_const (b - 1)
  rw [hder.deriv]
  field_simp
  ring

/-- As a function of the consumed GaCl fraction w, the wrong consumed InCl fraction 1−v_W has the slope 1/b at the inlet, w = 0. -/
theorem wrong_indium_consumption_inlet_slope (b : ℝ) (hb : 0 < b) (hne : 1 + (b - 1) * (1 - 0) ≠ 0) :
    deriv (fun w ↦ 1 - b * (1 - w) / (1 + (b - 1) * (1 - w))) 0 = 1 / b := by
  have hder : HasDerivAt (fun w ↦ 1 - b * (1 - w) / (1 + (b - 1) * (1 - w))) _ 0 :=
    ((((hasDerivAt_id' _).const_sub 1).const_mul b).fun_div ((((hasDerivAt_id' _).const_sub 1).const_mul (b - 1)).const_add 1) (by positivity)).const_sub 1
  rw [hder.deriv]
  field_simp
  ring

end ConsequencesOfAWrongMassBalance
